import Mathlib

/-!
# Edge heat current and geometric response of N filled Landau levels

Spinless, non-interacting electrons fill N Landau levels, described by Abelian Chern–Simons theory. The chiral central charge cc counts forward minus backward edge modes; here it equals N. An edge mode of speed vv circles a cylinder of radius Rr at temperature Ts; hb is ħ and kk is Boltzmann's constant.

The following expressions are premises. For a long edge and temperatures far below the bulk gap, one mode carries the energy current hb·vv²/(2π·Rr²) times (2π/x)²/24, where x = hb·vv/(Rr·kk·Ts). Modes add with the signs of their velocities. The thermal Hall conductance is the temperature derivative of the total current.

The effective action contains (γ/4π) ω dω, with ω the spin connection. Replacing the Chern–Simons fields by their stationary value gives the incorrect γ_wrong = N(4N²−1)/12. Their fluctuations (the framing anomaly) add −N/12, giving γ = N(2N²−1)/6.
-/

open Real

namespace EdgeHeatCurrentAndGeometricResponse

/-- The long-edge expression for the energy current of one mode equals π·kk²·Ts²/(12·hb). The mode speed and the cylinder radius cancel. -/
theorem long_edge_heat_current_independent_of_speed_and_radius (hb vv Rr kk Ts : ℝ) (hhb : 0 < hb) (hvv : 0 < vv) (hRr : 0 < Rr) (hkk : 0 < kk)
    (hTs : 0 < Ts) :
    hb * vv ^ 2 / (2 * π * Rr ^ 2) * (2 * π * Rr * kk * Ts / (hb * vv)) ^ 2 / 24 = π * kk ^ 2 * Ts ^ 2 / (12 * hb) := by
  field_simp
  ring

/-- For positive cc, the derivative of the edge current π·cc·kk²·Ts²/(12·hb) with respect to the temperature Ts is cc·π²·kk²·Ts/(3h), where h = 2π·hb. -/
theorem thermal_hall_conductance_from_edge_current (hb kk Ts cc : ℝ) (hhb : 0 < hb) (hkk : 0 < kk) (hTs : 0 < Ts) (hcc : 0 < cc) :
    deriv (fun Ts ↦ π * cc * kk ^ 2 * Ts ^ 2 / (12 * hb)) Ts = cc * π ^ 2 * kk ^ 2 * Ts / (3 * 2 * π * hb) := by
  have hder : HasDerivAt (fun Ts ↦ π * cc * kk ^ 2 * Ts ^ 2 / (12 * hb)) _ Ts :=
    (((hasDerivAt_id' _).fun_pow 2).const_mul (π * cc * kk ^ 2)).div_const (12 * hb)
  rw [hder.deriv]
  field_simp
  ring

/-- For N > 0 and nonzero denominators, the relative error γ_wrong/γ − 1 of γ_wrong = N(4N²−1)/12 against γ = N(2N²−1)/6 equals 1/(4N²−2). -/
theorem relative_error_of_gamma_without_framing_anomaly (N : ℝ) (hN : 0 < N) (hne : N * (2 * N ^ 2 - 1) / 6 ≠ 0) (hne1 : 4 * N ^ 2 - 2 ≠ 0) :
    N * (4 * N ^ 2 - 1) / 12 / (N * (2 * N ^ 2 - 1) / 6) - 1 = 1 / (4 * N ^ 2 - 2) := by
  grind

end EdgeHeatCurrentAndGeometricResponse
